import Mathlib

/-!
# Defect level of tested dies with clustered faults

A die passes if its tested region is fault-free. The defect level is the fraction of passed dies that are faulty. LL > 0 is the mean fault count per die, TT the coverage (the tested region's share of that mean), and vv = 1−TT the untested share. Given a standard normal z, fault counts are independent Poisson variables with means scaled by z², so a region with mean count s is fault-free with probability 1/√(1+2s).

If each of the two regions has its own independent z, the defect level is 1−1/√(1+2·vv·LL). For a negative-binomial fault count with clustering parameter aa > 0 (variance LL+LL²/aa), each fault being detected independently with probability TT, it is 1−((aa+TT·LL)/(aa+LL))^aa. One z shared by both regions gives aa = 1/2. These formulas are taken as given; the theorems are algebra and calculus steps on them.
-/

open Real

namespace DefectLevelOfTestedDiesWith

/-- The product of 1 + 2·TT·LL and 1 + 2·(1−TT)·LL, the inverse squares of the two regions' fault-free probabilities, equals 1 + 2·LL, the inverse square for the whole die with a shared z, plus 4·TT·(1−TT)·LL². -/
theorem product_of_inverse_squared_fault_free_probabilities (LL TT : ℝ) (hLL : 0 < LL) (hTT : 0 < TT) :
    (1 + 2 * TT * LL) * (1 + 2 * (1 - TT) * LL) = 1 + 2 * LL + 4 * TT * (1 - TT) * LL ^ 2 := by
  ring

/-- For regions with independent Gaussian factors, the derivative of the defect level 1 − 1/√(1 + 2·vv·LL) with respect to the untested share vv, taken at vv = 0, equals the mean fault count LL. -/
theorem independent_regions_defect_level_slope_at_full_coverage (LL : ℝ) (hLL : 0 < LL) (hne : √(1 + 2 * 0 * LL) ≠ 0) :
    deriv (fun vv ↦ 1 - 1 / √(1 + 2 * vv * LL)) 0 = LL := by
  have hder : HasDerivAt (fun vv ↦ 1 - 1 / √(1 + 2 * vv * LL)) _ 0 :=
    ((hasDerivAt_const _ 1).fun_div (((((hasDerivAt_id' _).const_mul 2).mul_const LL).const_add 1).sqrt (by positivity)) (by positivity)).const_sub 1
  rw [hder.deriv]
  norm_num

/-- At fixed coverage TT and clustering parameter aa, the ratio (aa + TT·LL)/(aa + LL) in the negative-binomial defect level has derivative −aa·(1−TT)/(aa + LL)² with respect to the mean fault count LL. -/
theorem negative_binomial_ratio_derivative_in_mean_fault_count (LL aa TT : ℝ) (hLL : 0 < LL) (haa : 0 < aa) (hTT : 0 < TT) :
    deriv (fun LL ↦ (aa + TT * LL) / (aa + LL)) LL = (-aa) * (1 - TT) / (aa + LL) ^ 2 := by
  have hder : HasDerivAt (fun LL ↦ (aa + TT * LL) / (aa + LL)) _ LL :=
    (((hasDerivAt_id' _).const_mul TT).const_add aa).fun_div ((hasDerivAt_id' _).const_add aa) (by positivity)
  rw [hder.deriv]
  ring

end DefectLevelOfTestedDiesWith
